import Mathlib

/-!
# Coriolis splitting and subband origins in a perpendicular band of a symmetric top

A symmetric top absorbs in a doubly degenerate fundamental. Vibrations are harmonic, rotation is treated in first order, and centrifugal distortion and l-type doubling are omitted. The term values, taken as given, are

F″ = Bg·J(J+1) + (Ag−Bg)k²,
F′ = nu0 + Bu·J(J+1) + (Au−Bu)k² − 2·Au·ze·k·l.

Au, Ag are the upper-level and ground-level rotational constants about the top axis, and Bu, Bg those perpendicular to it. nu0 is the band centre, ze the Coriolis constant, k the signed axial projection of the angular momentum J, and l = ±1 the vibrational angular momentum quantum number. Transitions obey k′ = k″+l. Kq is |k′| in the splitting theorem and |k″| elsewhere. The index nq = k″·l labels a subband, and org is its origin, F′−F″ without the J(J+1) terms. Dq = (Au−Bu)−(Ag−Bg), and ep is a shift of the constants.
-/

open Real

namespace CoriolisSplittingAndSubbandOriginsIn

/-- For |k′| = Kq > 0, the upper term value of the (−l) stack (k′l = −Kq) minus that of the (+l) stack (k′l = +Kq) is 4·Au·ze·Kq. The common term Bu·J(J+1) is left out of both. -/
theorem coriolis_splitting_of_stacks (Au Bu nu0 Kq ze : ℝ) (hAu : 0 < Au) (hBu : 0 < Bu) (hnu0 : 0 < nu0) (hKq : 0 < Kq) :
    nu0 + (Au - Bu) * Kq ^ 2 - 2 * Au * ze * Kq * (-1) - (nu0 + (Au - Bu) * Kq ^ 2 - 2 * Au * ze * Kq * 1) = 4 * Au * ze * Kq := by
  ring

/-- The origin of subband nq + 1 minus the origin of subband nq is 2[Au(1 − ze) − Bu] + (2nq + 1)·Dq. -/
theorem spacing_of_neighbouring_subband_origins (Au Bu Ag Bg nu0 ze nq Dq org : ℝ) (hAu : 0 < Au) (hBu : 0 < Bu) (hAg : 0 < Ag)
    (hBg : 0 < Bg) (hnu0 : 0 < nu0) (eDq : Dq = Au - Bu - (Ag - Bg))
    (eorg : org = nu0 + (Au - Bu) * (nq + 1) ^ 2 - 2 * Au * ze * (nq + 1) - (Ag - Bg) * nq ^ 2) :
    nu0 + (Au - Bu) * (nq + 1 + 1) ^ 2 - 2 * Au * ze * (nq + 1 + 1) - (Ag - Bg) * (nq + 1) ^ 2 - org = 2 * (Au * (1 - ze) - Bu) + (2 * nq + 1) * Dq := by
  subst eorg eDq
  ring

/-- Adding the same positive amount ep to each of nu0, Au, Ag and the product Au·ze leaves the origin of any subband nq unchanged. -/
theorem subband_origin_invariant_under_common_shift (Au Bu Ag Bg nu0 ep ze nq org : ℝ) (hAu : 0 < Au) (hBu : 0 < Bu) (hAg : 0 < Ag)
    (hBg : 0 < Bg) (hnu0 : 0 < nu0) (hep : 0 < ep)
    (eorg : org = nu0 + (Au - Bu) * (nq + 1) ^ 2 - 2 * Au * ze * (nq + 1) - (Ag - Bg) * nq ^ 2) :
    nu0 + ep + (Au + ep - Bu) * (nq + 1) ^ 2 - 2 * (Au * ze + ep) * (nq + 1) - (Ag + ep - Bg) * nq ^ 2 = org := by
  subst eorg
  ring

end CoriolisSplittingAndSubbandOriginsIn
